import Mathlib

/-!
# GW self-energy: thermal factors and partial fractions for doped graphene

In the finite-temperature GW self-energy, an electron level of energy xi (measured from the chemical potential μ) couples to a boson of energy nu. Here bb = 1/(k_B·T), and fF and nB are their Fermi and Bose occupations.

The graphene theorems concern the Dirac-point state, with bands s·ħv_F·k (s = ±1) and one undamped plasmon of energy μ·aa·y. Here y = √(q/k_F) for wave number q, subsequently extended to negative values, and aa = √(2α_g), where α_g = e²/(4πε₀κħv_F) and κ is the background permittivity. The real part of the correlation self-energy involves principal-value integrals over y with denominator u − s·y² − aa·y, where u is the energy from the Dirac point divided by μ. For distinct real roots, d = √(aa² + 4su) is their separation, so u = s(d² − aa²)/4.
-/

open Real

namespace GwSelfEnergyThermalFactorsAnd

/-- The thermal factor 1 − fF + nB is the sum of (1 − fF)(1 + nB), the factor for scattering into the empty level by emitting a boson, and fF·nB, the factor for the reverse process. -/
theorem emission_factor_eq_forward_plus_reverse (nu bb xi fF nB : ℝ) (hnu : 0 < nu) (hbb : 0 < bb) (hne : exp (bb * nu) - 1 ≠ 0)
    (efF : fF = 1 / (exp (bb * xi) + 1)) (enB : nB = 1 / (exp (bb * nu) - 1)) :
    1 - fF + nB = (1 - fF) * (1 + nB) + fF * nB := by
  subst enB efF
  ring

/-- The thermal factor fF + nB is the sum of (1 − fF)·nB, the factor for scattering into the empty level by absorbing a boson, and fF·(1 + nB), the factor for the reverse process. -/
theorem absorption_factor_eq_forward_plus_reverse (nu bb xi fF nB : ℝ) (hnu : 0 < nu) (hbb : 0 < bb) (hne : exp (bb * nu) - 1 ≠ 0)
    (efF : fF = 1 / (exp (bb * xi) + 1)) (enB : nB = 1 / (exp (bb * nu) - 1)) :
    fF + nB = (1 - fF) * nB + fF * (1 + nB) := by
  subst enB efF
  ring

/-- For the conduction band (s = +1), with u = (d² − aa²)/4 and y away from the roots, 1/(u − y² − aa·y) is the sum of two simple pole terms: one at y = (−aa − d)/2 with coefficient 1/d, and one at y = (−aa + d)/2 with coefficient −1/d. -/
theorem conduction_band_denominator_partial_fractions (aa d y : ℝ) (haa : 0 < aa) (hd : 0 < d)
    (hne : (d ^ 2 - aa ^ 2) / 4 - y ^ 2 - aa * y ≠ 0) (hne1 : y - ((-aa) - d) / 2 ≠ 0)
    (hne2 : y - ((-aa) + d) / 2 ≠ 0) :
    1 / ((d ^ 2 - aa ^ 2) / 4 - y ^ 2 - aa * y) = (1 / (y - ((-aa) - d) / 2) - 1 / (y - ((-aa) + d) / 2)) / d := by
  grind

/-- For the valence band (s = −1), with u = −(d² − aa²)/4 and y away from the roots, 1/(u + y² − aa·y) is the sum of two simple pole terms: one at y = (aa + d)/2 with coefficient 1/d, and one at y = (aa − d)/2 with coefficient −1/d. -/
theorem valence_band_denominator_partial_fractions (aa d y : ℝ) (haa : 0 < aa) (hd : 0 < d)
    (hne : (-(d ^ 2 - aa ^ 2)) / 4 + y ^ 2 - aa * y ≠ 0) (hne1 : y - (aa + d) / 2 ≠ 0)
    (hne2 : y - (aa - d) / 2 ≠ 0) :
    1 / ((-(d ^ 2 - aa ^ 2)) / 4 + y ^ 2 - aa * y) = (1 / (y - (aa + d) / 2) - 1 / (y - (aa - d) / 2)) / d := by
  grind

end GwSelfEnergyThermalFactorsAnd
